import Mathlib

/-!
# Oxide-to-nitride polishing selectivity with a Langmuir-adsorbed additive

Oxide and nitride films are polished under fixed conditions with a slurry whose additive, at uniform concentration cc, covers equivalent, independent sites. Open sites capture it at rate ka·cc; covered sites lose it at rates kd (desorption) and ks (rubbing). th is the covered fraction at time t, starting from a clean surface. The steady coverages thO (oxide) and thN (nitride) follow Langmuir isotherms with constants Ko and Kn, each film's ka/(kd + ks). Covered sites are not removed, so the removal rates rateO and rateN are the additive-free rates ro and rn times the open fractions. The selectivity is sel = rateO/rateN, its additive-free value is sz = ro/rn, and its high-concentration limit is sl = sz·Kn/Ko. In the last theorem only, covered nitride sites are removed at a fraction es of the open-site rate; there rs = Kn/Ko and u = 1 + Kn·cc.
-/

open Real

namespace OxideToNitridePolishingSelectivityWith

/-- The coverage th = ka·cc/(ka·cc + kd + ks)·(1 − exp(−(ka·cc + kd + ks)·t)) has a time derivative equal to capture on open sites, ka·cc·(1 − th), minus loss from covered sites, (kd + ks)·th. -/
theorem exponential_coverage_satisfies_rate_equation (t ka kd ks cc th : ℝ) (ht : 0 < t) (hka : 0 < ka) (hkd : 0 < kd) (hks : 0 < ks)
    (hcc : 0 < cc)
    (eth : th = ka * cc / (ka * cc + kd + ks) * (1 - exp ((-(ka * cc + kd + ks)) * t))) :
    deriv (fun t ↦ ka * cc / (ka * cc + kd + ks) * (1 - exp ((-(ka * cc + kd + ks)) * t))) t = ka * cc * (1 - th) - (kd + ks) * th := by
  subst eth
  have hder : HasDerivAt (fun t ↦ ka * cc / (ka * cc + kd + ks) * (1 - exp ((-(ka * cc + kd + ks)) * t))) _ t :=
    (((hasDerivAt_id' _).const_mul (-(ka * cc + kd + ks))).exp.const_sub 1).const_mul (ka * cc / (ka * cc + kd + ks))
  rw [hder.deriv]
  field_simp
  ring

/-- With Langmuir coverages on both films, the selectivity is its additive-free value times (1 + Kn·cc)/(1 + Ko·cc). -/
theorem selectivity_as_function_of_concentration (cc Ko Kn ro rn thN rateN thO rateO sel sz : ℝ) (hcc : 0 < cc) (hKo : 0 < Ko)
    (hKn : 0 < Kn) (hro : 0 < ro) (hrn : 0 < rn) (hne : rateN ≠ 0)
    (ethN : thN = Kn * cc / (1 + Kn * cc)) (erateN : rateN = rn * (1 - thN))
    (ethO : thO = Ko * cc / (1 + Ko * cc)) (erateO : rateO = ro * (1 - thO))
    (esel : sel = rateO / rateN) (esz : sz = ro / rn) :
    sel = sz * (1 + Kn * cc) / (1 + Ko * cc) := by
  subst esz esel erateO ethO erateN ethN
  field_simp
  ring

/-- The derivative of the selectivity with respect to the additive concentration is sz·(Kn − Ko)/(1 + Ko·cc)². -/
theorem selectivity_derivative_in_concentration (cc Ko Kn ro rn sz : ℝ) (hcc : 0 < cc) (hKo : 0 < Ko) (hKn : 0 < Kn) (hro : 0 < ro)
    (hrn : 0 < rn) (hne : rn * (1 - Kn * cc / (1 + Kn * cc)) ≠ 0) (esz : sz = ro / rn) :
    deriv (fun cc ↦ ro * (1 - Ko * cc / (1 + Ko * cc)) / (rn * (1 - Kn * cc / (1 + Kn * cc)))) cc = sz * (Kn - Ko) / (1 + Ko * cc) ^ 2 := by
  subst esz
  have hder : HasDerivAt (fun cc ↦ ro * (1 - Ko * cc / (1 + Ko * cc)) / (rn * (1 - Kn * cc / (1 + Kn * cc)))) _ cc :=
    (((((hasDerivAt_id' _).const_mul Ko).fun_div (((hasDerivAt_id' _).const_mul Ko).const_add 1) (by positivity)).const_sub 1).const_mul ro).fun_div (((((hasDerivAt_id' _).const_mul Kn).fun_div (((hasDerivAt_id' _).const_mul Kn).const_add 1) (by positivity)).const_sub 1).const_mul rn) hne
  rw [hder.deriv]
  field_simp
  ring

/-- The difference sl − sel between the limiting and the actual selectivity equals its additive-free value sl − sz divided by 1 + Ko·cc. -/
theorem gap_between_limit_and_selectivity (cc Ko Kn ro rn thN rateN thO rateO sel sz sl : ℝ) (hcc : 0 < cc) (hKo : 0 < Ko)
    (hKn : 0 < Kn) (hro : 0 < ro) (hrn : 0 < rn) (hne : rateN ≠ 0)
    (ethN : thN = Kn * cc / (1 + Kn * cc)) (erateN : rateN = rn * (1 - thN))
    (ethO : thO = Ko * cc / (1 + Ko * cc)) (erateO : rateO = ro * (1 - thO))
    (esel : sel = rateO / rateN) (esz : sz = ro / rn) (esl : sl = sz * Kn / Ko) :
    sl - sel = (sl - sz) / (1 + Ko * cc) := by
  subst esl esz esel erateO ethO erateN ethN
  field_simp
  ring

/-- When the adsorption constant of the oxide is zero, the selectivity is sz·(1 + Kn·cc), linear in the concentration. -/
theorem selectivity_linear_without_oxide_adsorption (cc Kn ro rn sz : ℝ) (hcc : 0 < cc) (hKn : 0 < Kn) (hro : 0 < ro) (hrn : 0 < rn)
    (hne : rn * (1 - Kn * cc / (1 + Kn * cc)) ≠ 0) (hne1 : 1 + 0 * cc ≠ 0)
    (esz : sz = ro / rn) :
    ro * (1 - 0 * cc / (1 + 0 * cc)) / (rn * (1 - Kn * cc / (1 + Kn * cc))) = sz * (1 + Kn * cc) := by
  subst esz
  field_simp
  ring

/-- The selectivity equals sl − (sl − sz)·rateO/ro, a linear function of the oxide removal rate. -/
theorem selectivity_linear_in_oxide_rate (cc Ko Kn ro rn thO rateO thN rateN sel sz sl : ℝ) (hcc : 0 < cc) (hKo : 0 < Ko)
    (hKn : 0 < Kn) (hro : 0 < ro) (hrn : 0 < rn) (hne : rateN ≠ 0)
    (ethO : thO = Ko * cc / (1 + Ko * cc)) (erateO : rateO = ro * (1 - thO))
    (ethN : thN = Kn * cc / (1 + Kn * cc)) (erateN : rateN = rn * (1 - thN))
    (esel : sel = rateO / rateN) (esz : sz = ro / rn) (esl : sl = sz * Kn / Ko) :
    sel = sl - (sl - sz) * rateO / ro := by
  subst esl esz esel erateN ethN erateO ethO
  field_simp
  ring

/-- The selectivity equals its additive-free value plus the difference sl − sz multiplied by the covered fraction of the oxide. -/
theorem selectivity_linear_in_oxide_coverage (cc Ko Kn ro rn thN rateN thO rateO sel sz sl : ℝ) (hcc : 0 < cc) (hKo : 0 < Ko)
    (hKn : 0 < Kn) (hro : 0 < ro) (hrn : 0 < rn) (hne : rateN ≠ 0)
    (ethN : thN = Kn * cc / (1 + Kn * cc)) (erateN : rateN = rn * (1 - thN))
    (ethO : thO = Ko * cc / (1 + Ko * cc)) (erateO : rateO = ro * (1 - thO))
    (esel : sel = rateO / rateN) (esz : sz = ro / rn) (esl : sl = sz * Kn / Ko) :
    sel = sz + (sl - sz) * thO := by
  subst esl esz esel erateO ethO erateN ethN
  field_simp
  ring

/-- At the concentration 9/Ko, the oxide removal rate is one tenth of its additive-free value. -/
theorem oxide_rate_one_tenth_at_nine_over_adsorption_constant (Ko ro : ℝ) (hKo : 0 < Ko) (hro : 0 < ro) :
    ro * (1 - Ko * (9 / Ko) / (1 + Ko * (9 / Ko))) = ro / 10 := by
  field_simp
  ring

/-- At any positive concentration, the change in the reciprocal nitride rate from its additive-free value, divided by the same change for the oxide, equals the limiting selectivity sl. -/
theorem limiting_selectivity_from_reciprocal_rates (cc Ko Kn ro rn thN rateN thO rateO sz sl : ℝ) (hcc : 0 < cc) (hKo : 0 < Ko)
    (hKn : 0 < Kn) (hro : 0 < ro) (hrn : 0 < rn) (hne : 1 / rateO - 1 / ro ≠ 0)
    (hne1 : rateN ≠ 0) (hne2 : rateO ≠ 0) (ethN : thN = Kn * cc / (1 + Kn * cc))
    (erateN : rateN = rn * (1 - thN)) (ethO : thO = Ko * cc / (1 + Ko * cc))
    (erateO : rateO = ro * (1 - thO)) (esz : sz = ro / rn) (esl : sl = sz * Kn / Ko) :
    (1 / rateN - 1 / rn) / (1 / rateO - 1 / ro) = sl := by
  subst esl esz erateO ethO erateN ethN
  field_simp
  ring

/-- The logarithmic derivative of the selectivity with respect to concentration, (cc/sel)·d(sel)/d(cc), equals the nitride coverage minus the oxide coverage. -/
theorem log_derivative_of_selectivity_eq_coverage_difference (cc Ko Kn ro rn thN rateN thO rateO sel : ℝ) (hcc : 0 < cc) (hKo : 0 < Ko) (hKn : 0 < Kn)
    (hro : 0 < ro) (hrn : 0 < rn) (hne : rateN ≠ 0) (hne1 : sel ≠ 0)
    (hne2 : rn * (1 - Kn * cc / (1 + Kn * cc)) ≠ 0) (ethN : thN = Kn * cc / (1 + Kn * cc))
    (erateN : rateN = rn * (1 - thN)) (ethO : thO = Ko * cc / (1 + Ko * cc))
    (erateO : rateO = ro * (1 - thO)) (esel : sel = rateO / rateN) :
    cc * deriv (fun cc ↦ ro * (1 - Ko * cc / (1 + Ko * cc)) / (rn * (1 - Kn * cc / (1 + Kn * cc)))) cc / sel = thN - thO := by
  subst esel erateO ethO erateN ethN
  have hder : HasDerivAt (fun cc ↦ ro * (1 - Ko * cc / (1 + Ko * cc)) / (rn * (1 - Kn * cc / (1 + Kn * cc)))) _ cc :=
    (((((hasDerivAt_id' _).const_mul Ko).fun_div (((hasDerivAt_id' _).const_mul Ko).const_add 1) (by positivity)).const_sub 1).const_mul ro).fun_div (((((hasDerivAt_id' _).const_mul Kn).fun_div (((hasDerivAt_id' _).const_mul Kn).const_add 1) (by positivity)).const_sub 1).const_mul rn) hne2
  rw [hder.deriv]
  field_simp
  ring

/-- The nitride coverage minus the oxide coverage equals (Kn − Ko)/(1/cc + Kn + Ko + Kn·Ko·cc). -/
theorem coverage_difference_as_function_of_concentration (cc Ko Kn thN thO : ℝ) (hcc : 0 < cc) (hKo : 0 < Ko) (hKn : 0 < Kn)
    (ethN : thN = Kn * cc / (1 + Kn * cc)) (ethO : thO = Ko * cc / (1 + Ko * cc)) :
    thN - thO = (Kn - Ko) / (1 / cc + Kn + Ko + Kn * Ko * cc) := by
  subst ethO ethN
  field_simp
  ring

/-- The left side is sl divided by the selectivity with incomplete nitride blocking, written with Ko·cc = (u − 1)/rs. It equals the sum of (rs − 1)(1 − es)/u, es·u and the constant (1 − es) + es·(rs − 1). -/
theorem incomplete_blocking_reciprocal_selectivity_expansion (u es rs : ℝ) (hu : 0 < u) (hes : 0 < es) (hrs : 0 < rs)
    (hne : 1 + rs * ((u - 1) / rs) ≠ 0) :
    rs * (1 + (u - 1) / rs) * (1 + es * rs * ((u - 1) / rs)) / (1 + rs * ((u - 1) / rs)) = (rs - 1) * (1 - es) / u + es * u + (1 - es) + es * (rs - 1) := by
  grind

end OxideToNitridePolishingSelectivityWith
